import Mathlib

/-!
# Micromaser: sensitivity of the pump strength to the Rabi angle

A micromaser is a cavity mode pumped by excited, resonant two-level atoms that arrive at Poisson-distributed times at rate r and cross it singly, with coupling g and transit time τ. Photons are lost at rate κ to a zero-temperature reservoir; loss during a transit is neglected. N = r/κ is the number of atoms per photon lifetime, and θ = gτ√N is the pump parameter.

For large N and above threshold (θ > 1), suppose the first peak of the photon distribution, at photon number m, carries all the probability. The variable ph is the Rabi angle φ = gτ√m, with 0 < φ < π for this peak. Then N = m/sin²φ, θ = φ/sin φ, and the Fano factor (variance over mean) is F = 1/(1 − φ cot φ). The theorems compute the logarithmic derivatives that carry an error in φ into N and θ.
-/

open Real

namespace MicromaserSensitivityOfThePumpStrength

/-- For φ > 0 with sin φ ≠ 0, the derivative of ln(1/sin²φ) with respect to φ is −2 cot φ. This is the logarithmic derivative of N = m/sin²φ at fixed photon number m. -/
theorem deriv_log_atoms_per_lifetime_over_photon_number (ph : ℝ) (hph : 0 < ph) (hne : (sin ph) ^ 2 ≠ 0) (hne1 : sin ph ≠ 0) :
    deriv (fun ph ↦ log (1 / (sin ph) ^ 2)) ph = (-2) * cos ph / sin ph := by
  have hder : HasDerivAt (fun ph ↦ log (1 / (sin ph) ^ 2)) _ ph :=
    ((hasDerivAt_const _ 1).fun_div ((hasDerivAt_id' _).sin.fun_pow 2) hne).log (by positivity)
  rw [hder.deriv]
  field_simp
  ring

/-- For φ > 0 with sin φ ≠ 0, the derivative of ln(φ/sin φ) with respect to φ is (1 − φ cot φ)/φ. For 0 < φ < π this is the logarithmic derivative of the pump parameter θ = φ/sin φ. -/
theorem deriv_log_pump_parameter (ph : ℝ) (hph : 0 < ph) (hne : sin ph ≠ 0) :
    deriv (fun ph ↦ log (ph / sin ph)) ph = (1 - ph * cos ph / sin ph) / ph := by
  have hder : HasDerivAt (fun ph ↦ log (ph / sin ph)) _ ph :=
    ((hasDerivAt_id' _).fun_div (hasDerivAt_id' _).sin hne).log (by positivity)
  rw [hder.deriv]
  field_simp

end MicromaserSensitivityOfThePumpStrength
